import Mathlib

/-!
# Resonant tunnelling through one level with a dephasing probe

Electrons tunnel from an emitter to a collector through a single level, as in a double-barrier diode. Dephasing is modelled by a third terminal, a probe whose net current vanishes at each energy. The level has the width a from its coupling to the emitter, b from the collector and g from the probe. All three are positive energies that do not depend on the electron energy, and u is the electron energy minus the level energy. The transmission between two terminals is taken as the product of their widths divided by u² + (a + b + g)²/4. The effective transmission from emitter to collector is the direct one plus the part that passes through the probe. Its peak value, at u = 0, is 4ab/((a + b)(a + b + g)).
-/

open Real

namespace ResonantTunnellingThroughOneLevelWith

/-- The direct transmission plus the part through the probe equals a Lorentzian in u with full width a + b + g and numerator a b (1 + g/(a + b)). -/
theorem effective_transmission_eq_lorentzian (a b g u : ℝ) (ha : 0 < a) (hb : 0 < b) (hg : 0 < g)
    (hne : u ^ 2 + (a + b + g) ^ 2 / 4 ≠ 0)
    (hne1 : g * (a + b) / (u ^ 2 + (a + b + g) ^ 2 / 4) ≠ 0)
    (hne2 : (u ^ 2 + (a + b + g) ^ 2 / 4) ^ 2 ≠ 0) :
    a * b / (u ^ 2 + (a + b + g) ^ 2 / 4) + a * g * g * b / (u ^ 2 + (a + b + g) ^ 2 / 4) ^ 2 / (g * (a + b) / (u ^ 2 + (a + b + g) ^ 2 / 4)) = a * b * (1 + g / (a + b)) / (u ^ 2 + (a + b + g) ^ 2 / 4) := by
  field_simp

/-- The peak transmission equals 4a divided by b + 2a + g + a(a + g)/b, a form in which the collector width b appears only in the denominator. -/
theorem peak_transmission_with_collector_width_only_in_denominator (a b g : ℝ) (ha : 0 < a) (hb : 0 < b) (hg : 0 < g) :
    4 * a * b / ((a + b) * (a + b + g)) = 4 * a / (b + 2 * a + g + a * (a + g) / b) := by
  field_simp
  ring

end ResonantTunnellingThroughOneLevelWith
